import Mathlib

/-!
# Floating-gate potential and drain-coupling extraction

A floating-gate transistor cell has its source and body at zero potential. The floating gate, at potential VF, couples to control gate, drain, source and body through the constant capacitances CG, CD, CS and CB, whose sum is CT. VG and VD are the potentials of control gate and drain, and Q is the floating-gate charge, with constant contact-potential terms included. Q, VG and VD are taken as positive.

The coupling ratios of control gate and drain are ag = CG/CT and ad = CD/CT. A dummy transistor has the same channel and a contacted floating gate. Its slope sl is minus the derivative of its constant-current threshold with respect to drain voltage. The cell slope, defined likewise from the control-gate threshold of the cell, is (ad + sl)/ag.
-/

open Real

namespace FloatingGatePotentialAndDrainCoupling

/-- With the floating gate at the potential (CG·VG + CD·VD + Q)/CT, the charges on its four capacitors add up to Q. -/
theorem floating_gate_potential_satisfies_charge_balance (CG CD CS CB Q VG VD CT VF : ℝ) (hCG : 0 < CG) (hCD : 0 < CD) (hCS : 0 < CS)
    (hCB : 0 < CB) (hQ : 0 < Q) (hVG : 0 < VG) (hVD : 0 < VD) (eCT : CT = CG + CD + CS + CB)
    (eVF : VF = (CG * VG + CD * VD + Q) / CT) :
    CG * (VF - VG) + CD * (VF - VD) + CS * VF + CB * VF = Q := by
  subst eVF eCT
  field_simp
  ring

/-- Subtracting the dummy slope from the cell slope and then multiplying by the gate coupling ratio gives the drain coupling ratio plus (1 − ag)·sl. -/
theorem drain_coupling_from_subtraction_before_scaling (sl ag ad : ℝ) (hsl : 0 < sl) (hag : 0 < ag) (had : 0 < ad) :
    ag * ((ad + sl) / ag - sl) = ad + (1 - ag) * sl := by
  field_simp
  ring

end FloatingGatePotentialAndDrainCoupling
